import Mathlib

/-!
# Reaction orders in Langmuir–Hinshelwood CO oxidation

CO and O₂ react on a metal surface by the irreversible step CO* + O* → products, which sets the rate; the products leave at once. The gas is ideal, and both adsorptions are quasi-equilibrated: CO adsorbs molecularly, O₂ dissociates into two O*. All sites are equivalent and hold at most one adsorbate each; adsorbates do not interact and are randomly distributed. KA and KB are the adsorption equilibrium constants of CO and O₂, each per gas molecule, and pA and pB are their partial pressures. The expression inside the logarithm is the rate per site divided by the rate constant of the surface step. The reaction order in a gas is the derivative of the logarithm of the rate with respect to the logarithm of that gas's pressure, at fixed temperature and fixed pressure of the other gas.
-/

open Real

namespace ReactionOrdersInLangmuirHinshelwoodCo

/-- The reaction order in CO is 1 − 2θ_CO, where θ_CO = KA·pA / (1 + KA·pA + √(KB·pB)) is the fraction of sites covered by CO. -/
theorem co_order_eq_one_sub_two_mul_co_coverage (KA KB pA pB : ℝ) (hKA : 0 < KA) (hKB : 0 < KB) (hpA : 0 < pA) (hpB : 0 < pB) :
    pA * deriv (fun pA ↦ log (KA * pA * √(KB * pB) / (1 + KA * pA + √(KB * pB)) ^ 2)) pA = 1 - 2 * KA * pA / (1 + KA * pA + √(KB * pB)) := by
  have hder : HasDerivAt (fun pA ↦ log (KA * pA * √(KB * pB) / (1 + KA * pA + √(KB * pB)) ^ 2)) _ pA :=
    ((((hasDerivAt_id' _).const_mul KA).mul_const (√(KB * pB))).fun_div (((((hasDerivAt_id' _).const_mul KA).const_add 1).add_const (√(KB * pB))).fun_pow 2) (by positivity)).log (by positivity)
  rw [hder.deriv]
  field_simp
  ring

/-- The reaction order in O₂ is 1/2 − θ_O, where θ_O = √(KB·pB) / (1 + KA·pA + √(KB·pB)) is the fraction of sites covered by O atoms. -/
theorem o2_order_eq_half_sub_o_coverage (KA KB pA pB : ℝ) (hKA : 0 < KA) (hKB : 0 < KB) (hpA : 0 < pA) (hpB : 0 < pB) :
    pB * deriv (fun pB ↦ log (KA * pA * √(KB * pB) / (1 + KA * pA + √(KB * pB)) ^ 2)) pB = 1 / 2 - √(KB * pB) / (1 + KA * pA + √(KB * pB)) := by
  have hder : HasDerivAt (fun pB ↦ log (KA * pA * √(KB * pB) / (1 + KA * pA + √(KB * pB)) ^ 2)) _ pB :=
    (((((hasDerivAt_id' _).const_mul KB).sqrt (by positivity)).const_mul (KA * pA)).fun_div (((((hasDerivAt_id' _).const_mul KB).sqrt (by positivity)).const_add (1 + KA * pA)).fun_pow 2) (by positivity)).log (by positivity)
  rw [hder.deriv]
  field_simp
  rw [Real.sq_sqrt (by positivity)]
  ring

end ReactionOrdersInLangmuirHinshelwoodCo
